import Mathlib

/-!
# Hydrogen bubble spanning a liquid-filled hole: capillary pressure and resting length

A hydrogen bubble spans a cylindrical hole of diameter dd, filled with acid of surface tension g and contact angle th, measured in the liquid. When the outer meniscus advances by x towards the mouth, the gas gains the volume π·dd²/4·x, and replacing liquid by gas on the wall costs the energy g·cos th·π·dd·x.

In the second theorem, the hole has depth hh, and x is the combined length of the gas and a fixed acid pocket between gas and floor. The floor supplies a constant hydrogen flux J, and hydrogen leaves by steady diffusion through the outer liquid column of length hh − x. The bubble then lengthens at the rate u·(1 − lc/(hh − x)). Here u = RTJ/P, with gas constant R, temperature T and constant bubble pressure P, and lc is the column length at which loss balances supply.
-/

open Real

namespace HydrogenBubbleSpanningALiquidFilled

/-- As the meniscus advances, the wall energy spent per gas volume gained is four times the surface tension times the cosine of the contact angle, divided by the hole diameter. -/
theorem wall_energy_per_gas_volume (x g th dd : ℝ) (hx : 0 < x) (hg : 0 < g) (hth : 0 < th) (hdd : 0 < dd)
    (hne : deriv (fun x ↦ π * dd ^ 2 / 4 * x) x ≠ 0) :
    deriv (fun x ↦ g * cos th * π * dd * x) x / deriv (fun x ↦ π * dd ^ 2 / 4 * x) x = 4 * g * cos th / dd := by
  have hder1 : HasDerivAt (fun x ↦ g * cos th * π * dd * x) _ x :=
    (hasDerivAt_id' _).const_mul (g * cos th * π * dd)
  have hder2 : HasDerivAt (fun x ↦ π * dd ^ 2 / 4 * x) _ x :=
    (hasDerivAt_id' _).const_mul (π * dd ^ 2 / 4)
  rw [hder1.deriv, hder2.deriv]
  field_simp

/-- At the length where the outer column equals lc, the derivative of the bubble's growth rate with respect to x is −u/lc. -/
theorem deriv_growth_rate_at_resting_length (u lc hh : ℝ) (hu : 0 < u) (hlc : 0 < lc) (hhh : 0 < hh) (hne : hh - (hh - lc) ≠ 0) :
    deriv (fun x ↦ u * (1 - lc / (hh - x))) (hh - lc) = (-u) / lc := by
  have hder : HasDerivAt (fun x ↦ u * (1 - lc / (hh - x))) _ (hh - lc) :=
    (((hasDerivAt_const _ lc).fun_div ((hasDerivAt_id' _).const_sub hh) (by positivity)).const_sub 1).const_mul u
  rw [hder.deriv]
  field_simp
  ring

end HydrogenBubbleSpanningALiquidFilled
